import Mathlib

/-!
# Growth of a Stokes wave in a lossless Raman waveguide

A continuous pump and a Stokes wave travel in the same direction through a lossless Raman waveguide with steady-state gain. Higher Stokes orders and anti-Stokes light are left out. In both theorems x is the distance from the input.

In the first theorem the pump is undepleted and the Stokes wave starts from noise, with no Stokes photons at the input. Here a is the gain coefficient per unit length at the Stokes frequency, and b is 1 + N, with N the thermal phonon occupation.

In the second theorem the pump is depleted and spontaneous emission is neglected. Here a and b are the photon flux densities of pump and Stokes wave at the input, and their sum is conserved along the guide. nsz is the Stokes photon flux density at x, and g is the Raman gain coefficient at the Stokes frequency times the photon energy ħωₚ of the pump.
-/

open Real

namespace GrowthOfAStokesWaveIn

/-- The Stokes photon number per mode, b(exp(ax) − 1), satisfies the growth equation for an undepleted pump: its derivative with respect to x is a times the sum of the photon number and b. -/
theorem stokes_photon_number_from_noise_satisfies_growth_equation (x a b : ℝ) (hx : 0 < x) (ha : 0 < a) (hb : 0 < b) :
    deriv (fun x ↦ b * (exp (a * x) - 1)) x = a * (b * (exp (a * x) - 1) + b) := by
  have hder : HasDerivAt (fun x ↦ b * (exp (a * x) - 1)) _ x :=
    (((hasDerivAt_id' _).const_mul a).exp.sub_const 1).const_mul b
  rw [hder.deriv]
  ring

/-- The logistic expression for the Stokes photon flux density satisfies the growth equation with pump depletion. Its derivative with respect to x is g times the product of the remaining pump flux density, a + b − nsz, and the Stokes flux density nsz. -/
theorem logistic_stokes_flux_satisfies_depleted_pump_equation (x a b g nsz : ℝ) (hx : 0 < x) (ha : 0 < a) (hb : 0 < b) (hg : 0 < g)
    (ensz : nsz = (a + b) / (1 + a / b * exp ((-g) * (a + b) * x))) :
    deriv (fun x ↦ (a + b) / (1 + a / b * exp ((-g) * (a + b) * x))) x = g * (a + b - nsz) * nsz := by
  subst ensz
  have hder : HasDerivAt (fun x ↦ (a + b) / (1 + a / b * exp ((-g) * (a + b) * x))) _ x :=
    (hasDerivAt_const _ (a + b)).fun_div ((((hasDerivAt_id' _).const_mul ((-g) * (a + b))).exp.const_mul (a / b)).const_add 1) (by positivity)
  rw [hder.deriv]
  field_simp
  ring

end GrowthOfAStokesWaveIn
